import Mathlib

/-!
# Second moments of a Y-shaped RC tree and the error of squaring the Elmore delay

An ideal voltage source drives an RC tree. Resistor ra joins the source to branch point a; resistors rb and rc join a to branch ends b and c. Capacitors ca, cb, cc, initially uncharged, connect these nodes to ground. All resistances and capacitances are positive.

Each node's transfer function expands in the Laplace variable s as 1 + m₁s + m₂s² + …. The Elmore delays −m₁ at a, b, c are ea, eb, ec; the second moments m₂ are fa, fb, fc. Their expressions, which follow from Kirchhoff's laws, are taken as hypotheses.

A faulty moment recursion weights every capacitor with the preceding moment of the observed node instead of the capacitor's own node. It gives the right delays but the second moments ea², eb², ec². Kirchhoff's current law at b requires m₂(a) = m₂(b) + rb·cb·m₁(b).
-/

open Real

namespace SecondMomentsOfAYShaped

/-- With the faulty second moment eb² and the first moment −eb at branch end b, the side m₂(b) + rb·cb·m₁(b) of the current-law condition equals ea·eb, the product of the Elmore delays at a and b. -/
theorem faulty_moments_in_current_law_give_product_of_delays (ra rb ca cb cc ea eb : ℝ) (hra : 0 < ra) (hrb : 0 < rb) (hca : 0 < ca) (hcb : 0 < cb)
    (hcc : 0 < cc) (eea : ea = ra * (ca + cb + cc)) (eeb : eb = ea + rb * cb) :
    eb ^ 2 - rb * cb * eb = ea * eb := by
  subst eeb eea
  ring

/-- At branch end b, the squared Elmore delay exceeds the true second moment by the signed amount ra·ca·(eb − ea) + ra·cc·(eb − ec). Each of the other two nodes contributes the shared resistance ra times its capacitance times the delay at b minus its own delay. -/
theorem squared_delay_minus_second_moment_at_end_b (ra rb rc ca cb cc ea eb ec fa fb : ℝ) (hra : 0 < ra) (hrb : 0 < rb) (hrc : 0 < rc)
    (hca : 0 < ca) (hcb : 0 < cb) (hcc : 0 < cc) (eea : ea = ra * (ca + cb + cc))
    (eeb : eb = ea + rb * cb) (eec : ec = ea + rc * cc)
    (efa : fa = ra * (ca * ea + cb * eb + cc * ec)) (efb : fb = fa + rb * cb * eb) :
    eb ^ 2 - fb = ra * ca * (eb - ea) + ra * cc * (eb - ec) := by
  subst efb efa eec eeb eea
  ring

/-- At branch end c, the squared Elmore delay minus the true second moment equals ra·ca·(ec − ea) + ra·cb·(ec − eb). -/
theorem squared_delay_minus_second_moment_at_end_c (ra rb rc ca cb cc ea eb ec fa fc : ℝ) (hra : 0 < ra) (hrb : 0 < rb) (hrc : 0 < rc)
    (hca : 0 < ca) (hcb : 0 < cb) (hcc : 0 < cc) (eea : ea = ra * (ca + cb + cc))
    (eeb : eb = ea + rb * cb) (eec : ec = ea + rc * cc)
    (efa : fa = ra * (ca * ea + cb * eb + cc * ec)) (efc : fc = fa + rc * cc * ec) :
    ec ^ 2 - fc = ra * ca * (ec - ea) + ra * cb * (ec - eb) := by
  subst efc efa eec eeb eea
  ring

end SecondMomentsOfAYShaped
